import Mathlib

/-!
# Bohart–Adams breakthrough in an adsorptive filter

Air carrying a dilute contaminant (inlet concentration cc) crosses an initially fresh bed (porosity ee, capacity qq per bed volume) at superficial velocity uu, in isothermal plug flow without dispersion. Capture is irreversible, at rate kk·c·(qq−s), with rate constant kk, concentration c and occupied capacity s. At depth z and time t, x = kk·qq·z/uu and tau = kk·cc·(t−ee·z/uu). The Bohart–Adams solution is c/cc = exp(tau)/(exp(tau)+exp(x)−1) and s/qq = 1−exp(−D), with dose D = ln[1+(exp(tau)−1)·exp(−x)]. At the outlet, x is called n and c/cc is the penetration Pf; th = tau/n. The front speed is v = uu·cc/(qq+ee·cc); dl is the gas holdup ratio δ = ee·cc/qq or, where stated, 1/δ. The service life Tf is the time at which Pf reaches the limit pp, minus the gas transit time.
-/

open Real

namespace BohartAdamsBreakthroughInAnAdsorptive

/-- At the inlet, x = 0, the Bohart–Adams expression for c/cc equals 1 for every tau > 0. -/
theorem concentration_at_inlet_equals_feed (tau : ℝ) (htau : 0 < tau) (hne : exp tau + exp 0 - 1 ≠ 0) :
    exp tau / (exp tau + exp 0 - 1) = 1 := by
  norm_num

/-- At tau = 0, when the first contaminated gas arrives, the Bohart–Adams expression for the fraction of free sites, 1 − s/qq, equals 1 at every scaled depth x > 0. -/
theorem all_sites_free_when_contaminated_gas_arrives (x : ℝ) (hx : 0 < x) :
    1 - (1 - exp (-log (1 + (exp 0 - 1) * exp (-x)))) = 1 := by
  norm_num

/-- At fixed n, the derivative of the penetration with respect to the scaled time tau is Pf·(1 − Pf). -/
theorem penetration_obeys_logistic_equation (tau n Pf : ℝ) (htau : 0 < tau) (hn : 0 < n) (hne : exp tau + exp n - 1 ≠ 0)
    (ePf : Pf = exp tau / (exp tau + exp n - 1)) :
    deriv (fun tau ↦ exp tau / (exp tau + exp n - 1)) tau = Pf * (1 - Pf) := by
  subst ePf
  have hder : HasDerivAt (fun tau ↦ exp tau / (exp tau + exp n - 1)) _ tau :=
    (hasDerivAt_id' _).exp.fun_div (((hasDerivAt_id' _).exp.add_const (exp n)).sub_const 1) hne
  rw [hder.deriv]
  field_simp

/-- The penetration divided by the thick-bed curve 1/(1 + exp(n − tau)) equals 1/(1 − 1/(exp(tau) + exp(n))). -/
theorem ratio_of_penetration_to_thick_bed_curve (tau n Pf : ℝ) (htau : 0 < tau) (hn : 0 < n) (hne : exp tau + exp n - 1 ≠ 0)
    (hne1 : 1 - 1 / (exp tau + exp n) ≠ 0) (ePf : Pf = exp tau / (exp tau + exp n - 1)) :
    Pf * (1 + exp (n - tau)) = 1 / (1 - 1 / (exp tau + exp n)) := by
  subst ePf
  simp only [Real.exp_add, Real.exp_sub, Real.exp_neg]
  field_simp

/-- With th = tau/n held fixed, the derivative of the removed fraction 1 − Pf with respect to n equals 1 at n = 0, for every th > 0. -/
theorem removed_fraction_has_unit_slope_at_zero_capture (th : ℝ) (hth : 0 < th) (hne : exp (0 * th) + exp 0 - 1 ≠ 0) :
    deriv (fun n ↦ 1 - exp (n * th) / (exp (n * th) + exp n - 1)) 0 = 1 := by
  have hder : HasDerivAt (fun n ↦ 1 - exp (n * th) / (exp (n * th) + exp n - 1)) _ 0 :=
    (((hasDerivAt_id' _).mul_const th).exp.fun_div ((((hasDerivAt_id' _).mul_const th).exp.fun_add (hasDerivAt_id' _).exp).sub_const 1) (by positivity)).const_sub 1
  rw [hder.deriv]
  norm_num

/-- The difference x − tau equals (1 + δ)(z − v·t)/ℓ, where v is the front speed and ℓ = uu/(kk·qq) is the capture length. -/
theorem scaled_depth_minus_time_is_travelling_coordinate (z t kk qq uu cc ee : ℝ) (hz : 0 < z) (ht : 0 < t) (hkk : 0 < kk) (hqq : 0 < qq)
    (huu : 0 < uu) (hcc : 0 < cc) (hee : 0 < ee) :
    kk * qq * z / uu - kk * cc * (t - ee * z / uu) = (1 + ee * cc / qq) * (z - uu * cc / (qq + ee * cc) * t) / (uu / (kk * qq)) := by
  field_simp
  ring

/-- Write the front speed as uu·cc/(qq + dl·qq), with dl = δ. At fixed uu, cc and qq, its derivative with respect to dl at dl = 0 is −uu·cc/qq. -/
theorem front_speed_slope_at_zero_holdup (qq uu cc : ℝ) (hqq : 0 < qq) (huu : 0 < uu) (hcc : 0 < cc) (hne : qq + 0 * qq ≠ 0) :
    deriv (fun dl ↦ uu * cc / (qq + dl * qq)) 0 = (-uu) * cc / qq := by
  have hder : HasDerivAt (fun dl ↦ uu * cc / (qq + dl * qq)) _ 0 :=
    (hasDerivAt_const _ (uu * cc)).fun_div (((hasDerivAt_id' _).mul_const qq).const_add qq) (by positivity)
  rw [hder.deriv]
  field_simp
  ring

/-- Write the front speed as uu·cc/(dl·ee·cc + ee·cc), with dl = 1/δ. At fixed uu, cc and ee, its derivative with respect to dl at dl = 0 is −uu/ee. -/
theorem front_speed_slope_at_zero_inverse_holdup (uu cc ee : ℝ) (huu : 0 < uu) (hcc : 0 < cc) (hee : 0 < ee)
    (hne : 0 * ee * cc + ee * cc ≠ 0) :
    deriv (fun dl ↦ uu * cc / (dl * ee * cc + ee * cc)) 0 = (-uu) / ee := by
  have hder : HasDerivAt (fun dl ↦ uu * cc / (dl * ee * cc + ee * cc)) _ 0 :=
    (hasDerivAt_const _ (uu * cc)).fun_div ((((hasDerivAt_id' _).mul_const ee).mul_const cc).add_const (ee * cc)) (by positivity)
  rw [hder.deriv]
  field_simp
  ring

/-- For a bed of total depth z, take the service life Tf = [ln(exp(n) − 1) − ln((1 − pp)/pp)]/(kk·cc), with n = kk·qq·z/uu. Where Tf is nonzero, its logarithmic sensitivity to the inlet concentration, (cc/Tf)·∂Tf/∂cc, equals −1. -/
theorem service_life_concentration_exponent_is_minus_one (z kk qq uu cc pp Tf : ℝ) (hz : 0 < z) (hkk : 0 < kk) (hqq : 0 < qq) (huu : 0 < uu)
    (hcc : 0 < cc) (hpp : 0 < pp) (hne : Tf ≠ 0)
    (eTf : Tf = (log (exp (kk * qq * z / uu) - 1) - log ((1 - pp) / pp)) / (kk * cc)) :
    cc * deriv (fun cc ↦ (log (exp (kk * qq * z / uu) - 1) - log ((1 - pp) / pp)) / (kk * cc)) cc / Tf = -1 := by
  subst eTf
  have hder : HasDerivAt (fun cc ↦ (log (exp (kk * qq * z / uu) - 1) - log ((1 - pp) / pp)) / (kk * cc)) _ cc :=
    (hasDerivAt_const _ (log (exp (kk * qq * z / uu) - 1) - log ((1 - pp) / pp))).fun_div ((hasDerivAt_id' _).const_mul kk) (by positivity)
  rw [hder.deriv]
  grind

end BohartAdamsBreakthroughInAnAdsorptive
